import Mathlib

/-!
# Nucleation barrier for a disc one step high on a crystal facet, compared with a mistaken spherical model

A circular solid nucleus of radius r and one step height h lies on a silicon facet at undercooling dT below the melting temperature Tm. Its edge costs free energy b per length in every direction; the face energies cancel. The latent heat per volume L and the entropy of fusion are taken as temperature independent, so freezing lowers the free energy per volume by g = L·dT/Tm. The disc's free energy is G(r) = 2πrb − πr²hg. Its critical radius is rs = b·Tm/(h·L·dT) and its barrier is Ws = πb²·Tm/(h·L·dT).

A mistaken model replaces the disc by a sphere of radius R with surface energy b/h and free energy 4πR²b/h − 4πR³g/3. Its critical radius is R3 = 2b/(hg) and its barrier is W3 = 16πb³·Tm²/(3h³·L²·dT²). The expressions for g, rs, Ws, R3 and W3 enter as hypotheses. All these quantities are positive.
-/

open Real

namespace NucleationBarrierForADiscOne

/-- In the mistaken spherical model, the free energy at the radius R3 equals W3. -/
theorem sphere_free_energy_at_critical_radius (b h L Tm dT g R3 W3 : ℝ) (hb : 0 < b) (hh : 0 < h) (hL : 0 < L) (hTm : 0 < Tm)
    (hdT : 0 < dT) (eg : g = L * dT / Tm) (eR3 : R3 = 2 * b / (h * g))
    (eW3 : W3 = 16 * π * b ^ 3 * Tm ^ 2 / (3 * h ^ 3 * L ^ 2 * dT ^ 2)) :
    4 * π * R3 ^ 2 * b / h - 4 * π * R3 ^ 3 * (L * dT / Tm) / 3 = W3 := by
  subst eW3 eR3 eg
  field_simp
  ring

/-- The diameter 2·R3 of the critical sphere in the mistaken model is four times the disc's critical radius rs. -/
theorem sphere_diameter_eq_four_disc_critical_radii (b h L Tm dT g R3 rs : ℝ) (hb : 0 < b) (hh : 0 < h) (hL : 0 < L) (hTm : 0 < Tm)
    (hdT : 0 < dT) (eg : g = L * dT / Tm) (eR3 : R3 = 2 * b / (h * g))
    (ers : rs = b * Tm / (h * L * dT)) :
    2 * R3 = 4 * rs := by
  subst ers eR3 eg
  field_simp
  ring

/-- The derivative of the disc's free energy with respect to its radius r is 2πb(1 − r/rs). -/
theorem deriv_disc_free_energy (r b h L Tm dT rs : ℝ) (hr : 0 < r) (hb : 0 < b) (hh : 0 < h) (hL : 0 < L) (hTm : 0 < Tm)
    (hdT : 0 < dT) (ers : rs = b * Tm / (h * L * dT)) :
    deriv (fun r ↦ 2 * π * r * b - π * r ^ 2 * h * (L * dT / Tm)) r = 2 * π * b * (1 - r / rs) := by
  subst ers
  have hder : HasDerivAt (fun r ↦ 2 * π * r * b - π * r ^ 2 * h * (L * dT / Tm)) _ r :=
    (((hasDerivAt_id' _).const_mul (2 * π)).mul_const b).fun_sub (((((hasDerivAt_id' _).fun_pow 2).const_mul π).mul_const h).mul_const (L * dT / Tm))
  rw [hder.deriv]
  field_simp
  ring

/-- At the critical radius rs, the disc's edge costs a free energy of twice the barrier Ws. -/
theorem edge_cost_at_critical_radius_eq_twice_barrier (b h L Tm dT Ws rs : ℝ) (hb : 0 < b) (hh : 0 < h) (hL : 0 < L) (hTm : 0 < Tm)
    (hdT : 0 < dT) (eWs : Ws = π * b ^ 2 * Tm / (h * L * dT))
    (ers : rs = b * Tm / (h * L * dT)) :
    2 * π * rs * b = 2 * Ws := by
  subst ers eWs
  ring

/-- At the critical radius rs, the free energy gained by freezing the disc's volume equals the barrier Ws. -/
theorem volume_gain_at_critical_radius_eq_barrier (b h L Tm dT Ws g rs : ℝ) (hb : 0 < b) (hh : 0 < h) (hL : 0 < L) (hTm : 0 < Tm)
    (hdT : 0 < dT) (eWs : Ws = π * b ^ 2 * Tm / (h * L * dT)) (eg : g = L * dT / Tm)
    (ers : rs = b * Tm / (h * L * dT)) :
    π * rs ^ 2 * h * g = Ws := by
  subst ers eg eWs
  field_simp

/-- The disc's free energy at the radius rs, edge cost minus volume gain, equals Ws. -/
theorem disc_free_energy_at_critical_radius (b h L Tm dT Ws rs : ℝ) (hb : 0 < b) (hh : 0 < h) (hL : 0 < L) (hTm : 0 < Tm)
    (hdT : 0 < dT) (eWs : Ws = π * b ^ 2 * Tm / (h * L * dT))
    (ers : rs = b * Tm / (h * L * dT)) :
    2 * π * rs * b - π * rs ^ 2 * h * (L * dT / Tm) = Ws := by
  subst ers eWs
  field_simp
  ring

/-- The ratio of the mistaken spherical barrier W3 to the disc barrier Ws is 16·rs/(3h). -/
theorem sphere_to_disc_barrier_ratio (b h L Tm dT W3 Ws rs : ℝ) (hb : 0 < b) (hh : 0 < h) (hL : 0 < L) (hTm : 0 < Tm)
    (hdT : 0 < dT) (eW3 : W3 = 16 * π * b ^ 3 * Tm ^ 2 / (3 * h ^ 3 * L ^ 2 * dT ^ 2))
    (eWs : Ws = π * b ^ 2 * Tm / (h * L * dT)) (ers : rs = b * Tm / (h * L * dT)) :
    W3 / Ws = 16 * rs / (3 * h) := by
  subst ers eWs eW3
  field_simp

/-- Halving the undercooling at fixed b, h, L and Tm doubles the disc barrier. -/
theorem disc_barrier_doubles_at_half_undercooling (b h L Tm dT Ws : ℝ) (hb : 0 < b) (hh : 0 < h) (hL : 0 < L) (hTm : 0 < Tm) (hdT : 0 < dT)
    (eWs : Ws = π * b ^ 2 * Tm / (h * L * dT)) :
    π * b ^ 2 * Tm / (h * L * (dT / 2)) = 2 * Ws := by
  subst eWs
  ring

/-- Halving the undercooling at fixed b, h, L and Tm quadruples the barrier of the mistaken spherical model. -/
theorem sphere_barrier_quadruples_at_half_undercooling (b h L Tm dT W3 : ℝ) (hb : 0 < b) (hh : 0 < h) (hL : 0 < L) (hTm : 0 < Tm) (hdT : 0 < dT)
    (eW3 : W3 = 16 * π * b ^ 3 * Tm ^ 2 / (3 * h ^ 3 * L ^ 2 * dT ^ 2)) :
    16 * π * b ^ 3 * Tm ^ 2 / (3 * h ^ 3 * L ^ 2 * (dT / 2) ^ 2) = 4 * W3 := by
  subst eW3
  ring

end NucleationBarrierForADiscOne
